import Mathlib

/-!
# Midspan deflection and end slope of a beam under a uniform Lorentz load

A straight, slender beam of length L carries a current along its length in a uniform magnetic field directed along its width. The resulting Lorentz force per unit length, q, is uniform and is the only transverse load. The bending rigidity D is constant, slopes are small, and the axial force is zero. The position x runs along the beam from 0 to L, and the static deflection v(x), counted positive in the direction of the load, obeys D·d⁴v/dx⁴ = q. The solutions that are symmetric about midspan and have v(0) = v(L) = 0 form the family

v(x) = q·x²(L − x)²/(24D) + c1·x(L − x),

which the theorems take as given. The constant c1, the coefficient of x(L − x), is set by the rotation condition at the ends. All three theorems take L, q and D positive; the first two also take c1 positive.
-/

open Real

namespace MidspanDeflectionAndEndSlopeOf

/-- At midspan, x = L/2, the symmetric deflection profile has the value qL⁴/(384D) + c1·L²/4. -/
theorem midspan_deflection_of_symmetric_profile (L q D c1 : ℝ) (hL : 0 < L) (hq : 0 < q) (hD : 0 < D) (hc1 : 0 < c1) :
    q * (L / 2) ^ 2 * (L - L / 2) ^ 2 / (24 * D) + c1 * (L / 2) * (L - L / 2) = q * L ^ 4 / (384 * D) + c1 * L ^ 2 / 4 := by
  ring

/-- At the end x = 0, the slope dv/dx of the symmetric deflection profile equals c1·L. -/
theorem end_slope_of_symmetric_profile (L q D c1 : ℝ) (hL : 0 < L) (hq : 0 < q) (hD : 0 < D) (hc1 : 0 < c1) :
    deriv (fun x ↦ q * x ^ 2 * (L - x) ^ 2 / (24 * D) + c1 * x * (L - x)) 0 = c1 * L := by
  have hder : HasDerivAt (fun x ↦ q * x ^ 2 * (L - x) ^ 2 / (24 * D) + c1 * x * (L - x)) _ 0 :=
    (((((hasDerivAt_id' _).fun_pow 2).const_mul q).fun_mul (((hasDerivAt_id' _).const_sub L).fun_pow 2)).div_const (24 * D)).fun_add (((hasDerivAt_id' _).const_mul c1).fun_mul ((hasDerivAt_id' _).const_sub L))
  rw [hder.deriv]
  ring

/-- When the coefficient of x(L − x) is qL²/(24D), its value for simply supported ends, the profile has the midspan deflection 5qL⁴/(384D). -/
theorem midspan_deflection_of_simply_supported_profile (L q D : ℝ) (hL : 0 < L) (hq : 0 < q) (hD : 0 < D) :
    q * (L / 2) ^ 2 * (L - L / 2) ^ 2 / (24 * D) + q * L ^ 2 / (24 * D) * (L / 2) * (L - L / 2) = 5 * q * L ^ 4 / (384 * D) := by
  ring

end MidspanDeflectionAndEndSlopeOf
